import Mathlib

/-!
# Oxygen versus nitrogen uptake by silicon in a leaking nitridation furnace

Silicon is nitrided in N₂ in a furnace with an air leak. The gas is ideal, well mixed and in steady state. O₂ and N₂ strike the surface with fluxes proportional to partial pressure over √th, where th is the absolute temperature. They are incorporated irreversibly, with sticking probabilities proportional to exp(−ea/th) and exp(−eb/th); ea and eb are the activation energies of O₂ and N₂ divided by Boltzmann's constant.

qq is the N₂ feed throughput, ll the leak throughput, and xs the O₂ fraction of air, the rest being N₂. The pump removes both gases at volume speed ss. For a sample too small to deplete the gas, the O₂/N₂ pressure ratio is xs·ll/(qq + (1 − xs)·ll). A larger load acts as a second pump whose volume speed for O₂, cc, is proportional to the O₂ sticking probability.
-/

open Real

namespace OxygenVersusNitrogenUptakeBySilicon

/-- For a small sample at fixed feed, the derivative of the logarithm of the O₂/N₂ pressure ratio with respect to the leak throughput ll, multiplied by ll, equals qq/(qq + (1 − xs)·ll). -/
theorem log_derivative_of_pressure_ratio_with_respect_to_leak (qq ll xs : ℝ) (hqq : 0 < qq) (hll : 0 < ll) (hxs : 0 < xs)
    (hne : qq + (1 - xs) * ll ≠ 0) :
    ll * deriv (fun ll ↦ log (xs * ll / (qq + (1 - xs) * ll))) ll = qq / (qq + (1 - xs) * ll) := by
  have hder : HasDerivAt (fun ll ↦ log (xs * ll / (qq + (1 - xs) * ll))) _ ll :=
    (((hasDerivAt_id' _).const_mul xs).fun_div (((hasDerivAt_id' _).const_mul (1 - xs)).const_add qq) hne).log (by positivity)
  rw [hder.deriv]
  field_simp
  ring

/-- At fixed partial pressures, the oxygen and nitrogen uptake rates have the temperature factors exp(−ea/th)/√th and exp(−eb/th)/√th. The derivative of the logarithm of their ratio with respect to th is −(eb − ea)/th². -/
theorem temperature_derivative_of_log_uptake_ratio (th ea eb : ℝ) (hth : 0 < th) (hea : 0 < ea) (heb : 0 < eb) :
    deriv (fun th ↦ log (exp ((-ea) / th) / √th / (exp ((-eb) / th) / √th))) th = (-(eb - ea)) / th ^ 2 := by
  have hder : HasDerivAt (fun th ↦ log (exp ((-ea) / th) / √th / (exp ((-eb) / th) / √th))) _ th :=
    ((((hasDerivAt_const _ (-ea)).fun_div (hasDerivAt_id' _) (by positivity)).exp.fun_div ((hasDerivAt_id' _).sqrt (by positivity)) (by positivity)).fun_div (((hasDerivAt_const _ (-eb)).fun_div (hasDerivAt_id' _) (by positivity)).exp.fun_div ((hasDerivAt_id' _).sqrt (by positivity)) (by positivity)) (by positivity)).log (by positivity)
  rw [hder.deriv]
  field_simp
  ring

/-- Doubling the load's O₂ pumping speed cc, as doubling the O₂ sticking probability does, multiplies the fraction cc/(ss + cc) of incoming oxygen that the silicon consumes by 2(ss + cc)/(ss + 2cc). -/
theorem consumed_oxygen_fraction_factor_on_doubling_sticking (ss cc : ℝ) (hss : 0 < ss) (hcc : 0 < cc) :
    2 * cc / (ss + 2 * cc) / (cc / (ss + cc)) = 2 * (ss + cc) / (ss + 2 * cc) := by
  field_simp

end OxygenVersusNitrogenUptakeBySilicon
